import Mathlib

/-!
# Phase-transfer catalysis with poisoning by the leaving anion

An alkyl halide RX in an organic phase reacts with Y⁻ from an equal volume of water to give RY and X⁻. A cation Q⁺ carries the anions and stays in the organic phase as QY and QX, at total concentration Q₀. The displacement RX + QY → RY + QX has rate constant k. The anion exchange is always at equilibrium, the water initially contains no X⁻, and anions held by the catalyst are neglected in the aqueous balance.

Here a is the initial concentration of RX, b that of aqueous Y⁻, and x the concentration of RY at time t. The exchange quotient is kap = [QY][X⁻]/([QX][Y⁻]), and rho is the rate constant of the reverse displacement divided by k. The symbols p and q stand for the two roots in x of the net rate's numerator.
-/

open Real

namespace PhaseTransferCatalysisWithPoisoningBy

/-- The catalyst fractions kap(b − x)/(kap(b − x) + x) for QY and x/(kap(b − x) + x) for QX, with aqueous concentrations b − x of Y⁻ and x of X⁻, give the exchange quotient kap. -/
theorem catalyst_fractions_satisfy_exchange_quotient (b kap x : ℝ) (hb : 0 < b) (hkap : 0 < kap) (hx : 0 < x)
    (hne : x / (kap * (b - x) + x) * (b - x) ≠ 0) (hne1 : kap * (b - x) + x ≠ 0) :
    kap * (b - x) / (kap * (b - x) + x) * x / (x / (kap * (b - x) + x) * (b - x)) = kap := by
  grind

/-- The derivative of x/(a − x) − log(a/(a − x)) with respect to x is x/(a − x)². This is the poisoning term of the separated rate law for equal initial concentrations of RX and Y⁻, without its factor 1/kap. -/
theorem deriv_poisoning_integral_equal_concentrations (a x : ℝ) (ha : 0 < a) (hx : 0 < x) (hne : a - x ≠ 0) (hne1 : (a - x) ^ 2 ≠ 0) :
    deriv (fun x ↦ x / (a - x) - log (a / (a - x))) x = x / (a - x) ^ 2 := by
  have hder : HasDerivAt (fun x ↦ x / (a - x) - log (a / (a - x))) _ x :=
    ((hasDerivAt_id' _).fun_div ((hasDerivAt_id' _).const_sub a) hne).fun_sub (((hasDerivAt_const _ a).fun_div ((hasDerivAt_id' _).const_sub a) hne).log (by positivity))
  rw [hder.deriv]
  field_simp
  ring

/-- The numerator of the net rate, a forward term minus a reverse term, is written out as a quadratic polynomial in the product concentration x. -/
theorem net_rate_numerator_as_quadratic (a b kap rho x : ℝ) (ha : 0 < a) (hb : 0 < b) (hkap : 0 < kap) (hrho : 0 < rho)
    (hx : 0 < x) :
    kap * (b - x) * (a - x) - rho * x ^ 2 = (kap - rho) * x ^ 2 - kap * (a + b) * x + kap * a * b := by
  ring

/-- For distinct positive p and q, the derivative with respect to x of the logarithmic expression in the integrated law with reverse displacement is (kap·b + (1 − kap)x)/((p − x)(q − x)). The constant factor 1/(kap − rho) of that law is left out. -/
theorem deriv_reversible_time_expression (b kap p q x : ℝ) (hb : 0 < b) (hkap : 0 < kap) (hp : 0 < p) (hq : 0 < q) (hx : 0 < x)
    (hne : q - p ≠ 0) (hne1 : p - x ≠ 0) (hne2 : q - x ≠ 0) (hne3 : (p - x) * (q - x) ≠ 0) :
    deriv (fun x ↦ ((kap * b + (1 - kap) * p) * log (p / (p - x)) - (kap * b + (1 - kap) * q) * log (q / (q - x))) / (q - p)) x = (kap * b + (1 - kap) * x) / ((p - x) * (q - x)) := by
  have hder : HasDerivAt (fun x ↦ ((kap * b + (1 - kap) * p) * log (p / (p - x)) - (kap * b + (1 - kap) * q) * log (q / (q - x))) / (q - p)) _ x :=
    (((((hasDerivAt_const _ p).fun_div ((hasDerivAt_id' _).const_sub p) hne1).log (by positivity)).const_mul (kap * b + (1 - kap) * p)).fun_sub ((((hasDerivAt_const _ q).fun_div ((hasDerivAt_id' _).const_sub q) hne2).log (by positivity)).const_mul (kap * b + (1 - kap) * q))).div_const (q - p)
  rw [hder.deriv]
  field_simp
  ring

/-- With rho = 0 and the roots a and b, the expression for k·Q₀·t with reverse displacement equals the one for the irreversible reaction, a first-order term plus a poisoning term. -/
theorem reversible_time_reduces_to_irreversible (a b kap x : ℝ) (ha : 0 < a) (hb : 0 < b) (hkap : 0 < kap) (hx : 0 < x)
    (hne : kap * (b - a) ≠ 0) (hne1 : a - x ≠ 0) (hne2 : b - x ≠ 0) :
    ((kap * b + (1 - kap) * a) * log (a / (a - x)) - b * log (b / (b - x))) / (kap * (b - a)) = log (a / (a - x)) + (a * log (a / (a - x)) - b * log (b / (b - x))) / (kap * (b - a)) := by
  grind

end PhaseTransferCatalysisWithPoisoningBy
